import Mathlib

/-!
# Effective sticking coefficient of a porous cryosorbent

Gas enters a cold porous coating only through pore mouths, which occupy the fraction ep (the porosity) of its outer face. The depth x runs from this face, x = 0, to an impermeable base at x = L, the coating's thickness. The pore gas is in a steady state, obeys Fick's law with constant effective diffusivity D, and is sorbed irreversibly at the rate k·n per unit layer volume, with rate constant k and pore gas number density n. The density profile is n(x) = n0·cosh((L − x)√(k/D))/cosh(L√(k/D)), where n0 is the density at x = 0.

G is the net flux into the layer divided by the thermal flux n0·v̄/4, where v̄ is the pore gas's mean speed. Balancing fluxes at the mouths gives the effective sticking coefficient s = ep·G/(ep + G), the fraction of incident molecules captured.
-/

open Real

namespace EffectiveStickingCoefficientOfAPorous

/-- For positive L, D, k and n0, the derivative of the pore gas density profile n(x) with respect to the depth x is zero at the base, x = L. -/
theorem density_gradient_vanishes_at_base (L D k n0 : ℝ) (hL : 0 < L) (hD : 0 < D) (hk : 0 < k) (hn0 : 0 < n0) :
    deriv (fun x ↦ n0 * cosh ((L - x) * √(k / D)) / cosh (L * √(k / D))) L = 0 := by
  have hder : HasDerivAt (fun x ↦ n0 * cosh ((L - x) * √(k / D)) / cosh (L * √(k / D))) _ L :=
    ((((hasDerivAt_id' _).const_sub L).mul_const (√(k / D))).cosh.const_mul n0).div_const (cosh (L * √(k / D)))
  rw [hder.deriv]
  norm_num

/-- For positive ep and G, the derivative of the sticking coefficient s = ep·G/(ep + G) with respect to the flux ratio G, at fixed porosity ep, equals ep²/(ep + G)². -/
theorem sticking_coefficient_deriv_wrt_flux_ratio (ep G : ℝ) (hep : 0 < ep) (hG : 0 < G) :
    deriv (fun G ↦ ep * G / (ep + G)) G = ep ^ 2 / (ep + G) ^ 2 := by
  have hder : HasDerivAt (fun G ↦ ep * G / (ep + G)) _ G :=
    ((hasDerivAt_id' _).const_mul ep).fun_div ((hasDerivAt_id' _).const_add ep) (by positivity)
  rw [hder.deriv]
  ring

end EffectiveStickingCoefficientOfAPorous
